import Mathlib

/-!
# Two-step copper deposition through adsorbed Cu(I): steady rate, coverage balance and zero-frequency admittance

Copper deposits in two one-electron steps through adsorbed Cu(I), which covers a fraction th of a uniform electrode's sites. Reverse reactions are neglected and the surface Cu(II) concentration is constant. The molar rates per area are k1·exp(b1·δη)·(1 − th) and k2·exp(b2·δη)·th. Here δη is the cathodic overpotential's deviation from its steady value (0 in the theorems), k1, k2 are coverage-independent rate constants at that value, and b1, b2 are Tafel coefficients (inverse voltages).

The steady coverage is th0 and the steady rate is r0. bal_t is the derivative of the first rate minus the second with respect to th, at th0. Fs is the Faraday constant. The small-signal faradaic admittance per area is Asym + Bsym/(1 + iωτ), with angular frequency ω and coverage relaxation time τ: Asym is the admittance at frozen coverage, Bsym the coverage's contribution at zero frequency.
-/

open Real

namespace TwoStepCopperDepositionThroughAdsorbed

/-- At the steady overpotential and the coverage th0 = k1/(k1 + k2), the rate of the second step equals r0 = k1·k2/(k1 + k2). -/
theorem second_step_rate_at_steady_coverage (k1 k2 b2 r0 th0 : ℝ) (hk1 : 0 < k1) (hk2 : 0 < k2) (hb2 : 0 < b2)
    (er0 : r0 = k1 * k2 / (k1 + k2)) (eth0 : th0 = k1 / (k1 + k2)) :
    k2 * exp (b2 * 0) * th0 = r0 := by
  subst eth0 er0
  simp
  ring

/-- With the overpotential fixed at its steady value, the derivative of the net formation rate of adsorbed Cu(I) with respect to the coverage, taken at th0, is −(k1 + k2). -/
theorem coverage_derivative_of_net_adsorption_rate (k1 k2 b1 b2 th0 bal_t : ℝ) (hk1 : 0 < k1) (hk2 : 0 < k2) (hb1 : 0 < b1) (hb2 : 0 < b2)
    (eth0 : th0 = k1 / (k1 + k2))
    (ebal_t : bal_t = deriv (fun th ↦ k1 * exp (b1 * 0) * (1 - th) - k2 * exp (b2 * 0) * th) th0) :
    bal_t = -(k1 + k2) := by
  subst ebal_t eth0
  have hder : HasDerivAt (fun th ↦ k1 * exp (b1 * 0) * (1 - th) - k2 * exp (b2 * 0) * th) _ (k1 / (k1 + k2)) :=
    (((hasDerivAt_id' _).const_sub 1).const_mul (k1 * exp (b1 * 0))).fun_sub ((hasDerivAt_id' _).const_mul (k2 * exp (b2 * 0)))
  rw [hder.deriv]
  simp
  ring

/-- The frozen-coverage term Asym = Fs·r0·(b1 + b2) and the coverage term Bsym = Fs·r0·(k2 − k1)·(b1 − b2)/(k1 + k2) of the zero-frequency faradaic admittance add up to 2·Fs·r0·(b1·k2 + b2·k1)/(k1 + k2). -/
theorem zero_frequency_admittance_closed_form (k1 k2 b1 b2 Fs r0 Asym Bsym : ℝ) (hk1 : 0 < k1) (hk2 : 0 < k2) (hb1 : 0 < b1)
    (hb2 : 0 < b2) (hFs : 0 < Fs) (er0 : r0 = k1 * k2 / (k1 + k2))
    (eAsym : Asym = Fs * r0 * (b1 + b2))
    (eBsym : Bsym = Fs * r0 * (k2 - k1) * (b1 - b2) / (k1 + k2)) :
    Asym + Bsym = 2 * Fs * r0 * (b1 * k2 + b2 * k1) / (k1 + k2) := by
  subst eBsym eAsym er0
  field_simp
  ring

end TwoStepCopperDepositionThroughAdsorbed
